import Mathlib

/-!
# Apparent activation energy of DRAM retention with field-enhanced trap emission

A model DRAM cell loses its critical charge Q through one trap lying Eₜ below the conduction band edge. With electron emission limiting the rate, the retention time is t = Q·exp(Eₜ/kT)/(qν(1+G)), where q is the elementary charge and ν the emission prefactor. The Hurkx tunnelling enhancement is G = 2√(3π)·u·exp(u²), with u = F/F₀, local field F, F₀ = √(24m(kT)³)/(qħ) and tunnelling mass m. Q, ν, Eₜ, m and F are taken as independent of temperature. The apparent activation energy is Eₐ = d ln t/d(1/kT) = −(kT)²·d ln t/d(kT).

In the theorems, th is the thermal energy kT, Es is the trap depth Eₜ, u is the reduced field F/F₀, and a = qħF/√(24m), so that u = a/(√th)³ and u² = a²/th³. All four are positive. Up to a temperature-independent constant, ln t equals Es/th − ln(1+G).
-/

open Real

namespace ApparentActivationEnergyOfDramRetention

/-- At fixed field, the derivative of the reduced field u = a/(kT)^(3/2) with respect to kT is −3u/(2kT). -/
theorem reduced_field_deriv_thermal_energy (th a : ℝ) (hth : 0 < th) (ha : 0 < a) :
    deriv (fun th ↦ a / (√th) ^ 3) th = (-3) * (a / (√th) ^ 3) / (2 * th) := by
  have hder : HasDerivAt (fun th ↦ a / (√th) ^ 3) _ th :=
    (hasDerivAt_const _ a).fun_div (((hasDerivAt_id' _).sqrt (by positivity)).fun_pow 3) (by positivity)
  rw [hder.deriv]
  grind

/-- The derivative of ln G with respect to the reduced field u is 1/u + 2u. -/
theorem log_enhancement_deriv_reduced_field (u : ℝ) (hu : 0 < u) :
    deriv (fun u ↦ log (2 * √(3 * π) * u * exp (u ^ 2))) u = 1 / u + 2 * u := by
  have hder : HasDerivAt (fun u ↦ log (2 * √(3 * π) * u * exp (u ^ 2))) _ u :=
    (((hasDerivAt_id' _).const_mul (2 * √(3 * π))).fun_mul ((hasDerivAt_id' _).fun_pow 2).exp).log (by positivity)
  rw [hder.deriv]
  field_simp
  ring

/-- At fixed field, the apparent activation energy, written as −(kT)² times the derivative of Eₜ/kT − ln(1+G) with respect to kT, equals Eₜ − (G/(1+G))·(3kT/2 + 3kT·u²). -/
theorem apparent_activation_energy_eq_trap_depth_sub_field_term (th a Es : ℝ) (hth : 0 < th) (ha : 0 < a) (hEs : 0 < Es) :
    (-th ^ 2) * deriv (fun th ↦ Es / th - log (1 + 2 * √(3 * π) * (a / (√th) ^ 3) * exp (a ^ 2 / th ^ 3))) th = Es - 2 * √(3 * π) * (a / (√th) ^ 3) * exp (a ^ 2 / th ^ 3) / (1 + 2 * √(3 * π) * (a / (√th) ^ 3) * exp (a ^ 2 / th ^ 3)) * (3 * th / 2 + 3 * th * a ^ 2 / th ^ 3) := by
  have hder : HasDerivAt (fun th ↦ Es / th - log (1 + 2 * √(3 * π) * (a / (√th) ^ 3) * exp (a ^ 2 / th ^ 3))) _ th :=
    ((hasDerivAt_const _ Es).fun_div (hasDerivAt_id' _) (by positivity)).fun_sub ((((((hasDerivAt_const _ a).fun_div (((hasDerivAt_id' _).sqrt (by positivity)).fun_pow 3) (by positivity)).const_mul (2 * √(3 * π))).fun_mul ((hasDerivAt_const _ (a ^ 2)).fun_div ((hasDerivAt_id' _).fun_pow 3) (by positivity)).exp).const_add 1).log (by positivity))
  rw [hder.deriv]
  grind

end ApparentActivationEnergyOfDramRetention
